import Mathlib

/-!
# Carrier currents and output slope of a diode laser with current-induced loss

In a diode laser above threshold, current of density magnitude Jv flows along −x from the p-side to the n-side through undoped, quasi-neutral, nondegenerate waveguide layers without recombination. Electrons and holes have equal density, Npx on the p-side and Nnx on the n-side; Fpx and Fnx are the electric fields along x. Dn and Dp are the electron and hole diffusion coefficients, VT is the thermal voltage, qv the elementary charge; mobilities are Dn/VT and Dp/VT. On the p-side, x is the distance from the active plane and Nz the density there; on the n-side, x is the distance from the n-cladding towards the active plane and Nz the density at that cladding. In the output power, Jt is the fixed threshold current density, aa the mirror loss plus current-independent internal loss, and cc the coefficient of the internal loss proportional to Jv.
-/

open Real

namespace CarrierCurrentsAndOutputSlopeOf

/-- On the p-side, with the density Nz + Jv·x/(2·qv·Dp) and the field −VT·(dN/dx)/N, the drift and diffusion currents of the electrons add to zero. -/
theorem electron_current_vanishes_on_p_side (x Jv Nz Dp Dn VT qv Npx Fpx : ℝ) (hx : 0 < x) (hJv : 0 < Jv) (hNz : 0 < Nz)
    (hDp : 0 < Dp) (hDn : 0 < Dn) (hVT : 0 < VT) (hqv : 0 < qv)
    (eNpx : Npx = Nz + Jv * x / (2 * qv * Dp))
    (eFpx : Fpx = (-VT) * deriv (fun x ↦ Nz + Jv * x / (2 * qv * Dp)) x / Npx) :
    qv * (Dn / VT) * Npx * Fpx + qv * Dn * deriv (fun x ↦ Nz + Jv * x / (2 * qv * Dp)) x = 0 := by
  subst eFpx eNpx
  have hder : HasDerivAt (fun x ↦ Nz + Jv * x / (2 * qv * Dp)) _ x :=
    (((hasDerivAt_id' _).const_mul Jv).div_const (2 * qv * Dp)).const_add Nz
  rw [hder.deriv]
  field_simp
  ring

/-- With the same density and field on the p-side, the drift and diffusion currents of the holes add to −Jv, the whole current density. -/
theorem hole_current_eq_neg_total_on_p_side (x Jv Nz Dp VT qv Npx Fpx : ℝ) (hx : 0 < x) (hJv : 0 < Jv) (hNz : 0 < Nz) (hDp : 0 < Dp)
    (hVT : 0 < VT) (hqv : 0 < qv) (eNpx : Npx = Nz + Jv * x / (2 * qv * Dp))
    (eFpx : Fpx = (-VT) * deriv (fun x ↦ Nz + Jv * x / (2 * qv * Dp)) x / Npx) :
    qv * (Dp / VT) * Npx * Fpx - qv * Dp * deriv (fun x ↦ Nz + Jv * x / (2 * qv * Dp)) x = -Jv := by
  subst eFpx eNpx
  have hder : HasDerivAt (fun x ↦ Nz + Jv * x / (2 * qv * Dp)) _ x :=
    (((hasDerivAt_id' _).const_mul Jv).div_const (2 * qv * Dp)).const_add Nz
  rw [hder.deriv]
  field_simp
  ring

/-- On the n-side, with the density Nz − Jv·x/(2·qv·Dn) and the field VT·(dN/dx)/N, the drift and diffusion currents of the holes add to zero wherever the density is nonzero. -/
theorem hole_current_vanishes_on_n_side (x Jv Nz Dp Dn VT qv Nnx Fnx : ℝ) (hx : 0 < x) (hJv : 0 < Jv) (hNz : 0 < Nz)
    (hDp : 0 < Dp) (hDn : 0 < Dn) (hVT : 0 < VT) (hqv : 0 < qv) (hne : Nnx ≠ 0)
    (eNnx : Nnx = Nz - Jv * x / (2 * qv * Dn))
    (eFnx : Fnx = VT * deriv (fun x ↦ Nz - Jv * x / (2 * qv * Dn)) x / Nnx) :
    qv * (Dp / VT) * Nnx * Fnx - qv * Dp * deriv (fun x ↦ Nz - Jv * x / (2 * qv * Dn)) x = 0 := by
  subst eFnx eNnx
  have hder : HasDerivAt (fun x ↦ Nz - Jv * x / (2 * qv * Dn)) _ x :=
    (((hasDerivAt_id' _).const_mul Jv).div_const (2 * qv * Dn)).const_sub Nz
  rw [hder.deriv]
  grind

/-- The current-dependent factor of the output power, (Jv − Jt)/(aa + cc·Jv), has the derivative (aa + cc·Jt)/(aa + cc·Jv)² with respect to the current density Jv. -/
theorem deriv_output_power_factor (Jv Jt aa cc : ℝ) (hJv : 0 < Jv) (hJt : 0 < Jt) (haa : 0 < aa) (hcc : 0 < cc) :
    deriv (fun Jv ↦ (Jv - Jt) / (aa + cc * Jv)) Jv = (aa + cc * Jt) / (aa + cc * Jv) ^ 2 := by
  have hder : HasDerivAt (fun Jv ↦ (Jv - Jt) / (aa + cc * Jv)) _ Jv :=
    ((hasDerivAt_id' _).sub_const Jt).fun_div (((hasDerivAt_id' _).const_mul cc).const_add aa) (by positivity)
  rw [hder.deriv]
  ring

end CarrierCurrentsAndOutputSlopeOf
